import Mathlib

/-!
# Single-channel transmission between two electrodes coupled by one hopping

Two electrodes are coupled only by a real hopping t ≠ 0 between one orbital on each. Electrons are independent and spin-degenerate, at zero temperature and vanishing bias. At the Fermi level, the decoupled electrodes have local Green functions g_j = πρ_j(λ_j − i), j = s, a, where ρ_j > 0 is the local density of states per spin.

The dimensionless coupling strength is x = π²t²ρ_sρ_a. F0 = 4x/(1 + x)² is the transmission, to all orders in t, when both Green functions are purely imaginary (λ_s = λ_a = 0). If only one electrode has a real part, λ_s = λ and λ_a = 0, the transmission is 4x/((1 + x)² + x²λ²).
-/

open Real

namespace SingleChannelTransmissionBetweenTwoElectrodes

/-- For purely imaginary Green functions, the logarithmic derivative of the transmission with respect to the coupling strength, d ln T/d ln x, equals (1 − x)/(1 + x). -/
theorem log_derivative_of_transmission_wrt_coupling (x F0 : ℝ) (hx : 0 < x) (eF0 : F0 = 4 * x / (1 + x) ^ 2) :
    x * deriv (fun x ↦ 4 * x / (1 + x) ^ 2) x / F0 = (1 - x) / (1 + x) := by
  subst eF0
  have hder : HasDerivAt (fun x ↦ 4 * x / (1 + x) ^ 2) _ x :=
    ((hasDerivAt_id' _).const_mul 4).fun_div (((hasDerivAt_id' _).const_add 1).fun_pow 2) (by positivity)
  rw [hder.deriv]
  field_simp
  ring

/-- When the Green function of one electrode has the real part λ = (1 + x)/x in units of πρ_s and the other has none, the transmission is half its value at λ = 0 for the same x. -/
theorem transmission_halved_by_one_sided_real_part (x F0 : ℝ) (hx : 0 < x) (eF0 : F0 = 4 * x / (1 + x) ^ 2) :
    4 * x / ((1 + x) ^ 2 + x ^ 2 * ((1 + x) / x) ^ 2) = F0 / 2 := by
  subst eF0
  field_simp
  ring

end SingleChannelTransmissionBetweenTwoElectrodes
